import Mathlib

/-!
# Electron self-energy and bare band slope from photoemission linewidths

Electrons with a momentum-independent self-energy occupy a linear bare band u·k, with k counted from the Fermi momentum. The energy w is measured from the Fermi level. Sr is the real part of the self-energy at w, and Γ is minus its imaginary part, even in w and constant at large |w|. Kramers–Kronig integrals over the energy x give Sr from Γ.

The measured band slope at the Fermi level is v, and j is −dSr/dw at w = 0 divided by u. G1 is Γ at energy w in the Lorentzian, and the height of a step in Γ at the phonon energy Om in the phonon theorem. The distance of x from the pole at w is t, in units of w for the linear width. In the linear model, Γ − Γ(0) is (π/2)·g·|w| up to the cutoff wc and (π/2)·g·wc beyond.
-/

open Real

namespace ElectronSelfEnergyAndBareBand

/-- At the momentum k = (w − Sr + G1)/u, a distance G1/u above the peak, the Lorentzian G1/((w − u·k − Sr)² + G1²) equals 1/(2·G1), half its peak value. -/
theorem lorentzian_half_maximum_in_momentum (w G1 Sr u : ℝ) (hw : 0 < w) (hG1 : 0 < G1) (hSr : 0 < Sr) (hu : 0 < u)
    (hne : (w - u * ((w - Sr + G1) / u) - Sr) ^ 2 + G1 ^ 2 ≠ 0) :
    G1 / ((w - u * ((w - Sr + G1) / u) - Sr) ^ 2 + G1 ^ 2) = 1 / (2 * G1) := by
  field_simp
  ring

/-- The Kramers–Kronig kernels for the energies x and −x, weighted equally because Γ is even, combine to 2·w/(x² − w²). -/
theorem kramers_kronig_kernel_folded_for_even_width (x w : ℝ) (hx : 0 < x) (hw : 0 < w) (hne : x - w ≠ 0) (hne1 : x ^ 2 - w ^ 2 ≠ 0) :
    1 / (x - w) - 1 / (x + w) = 2 * w / (x ^ 2 - w ^ 2) := by
  field_simp
  ring

/-- If the bare slope is u = v/(1 − v·j), its ratio to the measured slope v is 1 + j·u. -/
theorem bare_to_measured_slope_ratio (v j : ℝ) (hv : 0 < v) (hj : 0 < j) (hne : 1 - v * j ≠ 0) :
    v / (1 - v * j) / v = 1 + j * v / (1 - v * j) := by
  field_simp
  ring

/-- The kernel 1/(x² − w²), which multiplies a constant width, has values at x = w + t and x = w − t that add up to −2/(4·w² − t²), with the 1/t terms cancelled. -/
theorem constant_width_kernel_pole_cancellation (t w : ℝ) (ht : 0 < t) (hw : 0 < w) (hne : (w + t) ^ 2 - w ^ 2 ≠ 0)
    (hne1 : (w - t) ^ 2 - w ^ 2 ≠ 0) (hne2 : 4 * w ^ 2 - t ^ 2 ≠ 0) :
    1 / ((w + t) ^ 2 - w ^ 2) + 1 / ((w - t) ^ 2 - w ^ 2) = (-2) / (4 * w ^ 2 - t ^ 2) := by
  grind

/-- For a step of height G1 in Γ at the phonon energy Om, −Sr = (G1/π)·ln((Om + w)/(Om − w)) has the slope 2·G1/(π·Om) at the Fermi level. -/
theorem phonon_step_self_energy_slope (G1 Om : ℝ) (hG1 : 0 < G1) (hOm : 0 < Om) (hne : Om - 0 ≠ 0) :
    deriv (fun w ↦ G1 / π * log ((Om + w) / (Om - w))) 0 = 2 * G1 / (π * Om) := by
  have hder : HasDerivAt (fun w ↦ G1 / π * log ((Om + w) / (Om - w))) _ 0 :=
    ((((hasDerivAt_id' _).const_add Om).fun_div ((hasDerivAt_id' _).const_sub Om) (by positivity)).log (by positivity)).const_mul (G1 / π)
  rw [hder.deriv]
  field_simp
  ring

/-- With energies in units of w, the kernel x/(x² − 1) for a width linear in energy has values at x = 1 + t and x = 1 − t that add up to 2/(4 − t²), with the 1/t terms cancelled. -/
theorem linear_width_kernel_pole_cancellation (t : ℝ) (ht : 0 < t) (hne : (1 + t) ^ 2 - 1 ≠ 0) (hne1 : (1 - t) ^ 2 - 1 ≠ 0)
    (hne2 : 4 - t ^ 2 ≠ 0) :
    (1 + t) / ((1 + t) ^ 2 - 1) + (1 - t) / ((1 - t) ^ 2 - 1) = 2 / (4 - t ^ 2) := by
  field_simp
  ring

/-- The constant value (π/2)·g·wc of Γ − Γ(0) beyond the cutoff contributes (g·wc/2)·ln((wc + w)/(wc − w)) to −Sr. The slope of this contribution at the Fermi level is g. -/
theorem constant_tail_self_energy_slope (g wc : ℝ) (hg : 0 < g) (hwc : 0 < wc) (hne : wc - 0 ≠ 0) :
    deriv (fun w ↦ g * wc / 2 * log ((wc + w) / (wc - w))) 0 = g := by
  have hder : HasDerivAt (fun w ↦ g * wc / 2 * log ((wc + w) / (wc - w))) _ 0 :=
    ((((hasDerivAt_id' _).const_add wc).fun_div ((hasDerivAt_id' _).const_sub wc) (by positivity)).log (by positivity)).const_mul (g * wc / 2)
  rw [hder.deriv]
  field_simp
  ring

end ElectronSelfEnergyAndBareBand
